import Mathlib

/-!
# Useful clock skew in a ring of registers: crossovers and speed gain

Registers in a ring share a clock whose arrival times can be chosen freely (useful skew). Times are in units of the stages' mean longest delay. The slowest stage's longest delay is yy = 1 + ep, so ep measures imbalance. Each stage's shortest delay is r times its longest, with 0 < r < 1. The setup time is sg and the hold time is et, with et ≤ r.

The minimum period is taken as given: the larger of the loop bound 1 + sg and the window bound (1 − r)·yy + et + sg. It equals qq + sg, where qq = max(1, (1 − r)·yy + et). The bounds cross at (1 − r)·yy + et = 1. The speed gain G is the zero-skew period yy + sg divided by the minimum period. With the saving dl = yy − qq, G − 1 = dl/(qq + sg).
-/

open Real

namespace UsefulClockSkewInARing

/-- At the imbalance ep = (r − et)/(1 − r), the crossing condition (1 − r)(1 + ep) + et = 1 of the loop and window bounds holds. -/
theorem bounds_cross_at_critical_imbalance (et r : ℝ) (het : 0 < et) (hr : 0 < r) (hne : 1 - r ≠ 0) :
    (1 - r) * (1 + (r - et) / (1 - r)) + et = 1 := by
  field_simp
  ring

/-- At the ratio of shortest to longest delay r = (ep + et)/(1 + ep), the crossing condition of the loop and window bounds holds. -/
theorem bounds_cross_at_critical_delay_ratio (ep et : ℝ) (hep : 0 < ep) (het : 0 < et) :
    (1 - (ep + et) / (1 + ep)) * (1 + ep) + et = 1 := by
  field_simp
  ring

/-- At the hold time et = r − ep·(1 − r), the crossing condition of the loop and window bounds holds. -/
theorem bounds_cross_at_critical_hold_time (ep r : ℝ) (hep : 0 < ep) (hr : 0 < r) :
    (1 - r) * (1 + ep) + (r - ep * (1 - r)) = 1 := by
  ring

/-- The zero-skew period divided by the loop bound equals 1 + ep/(1 + sg), which is linear in the imbalance. -/
theorem loop_limited_gain_linear_in_imbalance (ep sg : ℝ) (hep : 0 < ep) (hsg : 0 < sg) :
    (1 + ep + sg) / (1 + sg) = 1 + ep / (1 + sg) := by
  field_simp
  ring

/-- The window bound exceeds (1 − r) times the zero-skew period by r·sg + et. -/
theorem window_bound_excess_over_scaled_zero_skew_period (sg et yy r : ℝ) (hsg : 0 < sg) (het : 0 < et) (hyy : 0 < yy) (hr : 0 < r) :
    (1 - r) * yy + sg + et - (1 - r) * (yy + sg) = r * sg + et := by
  ring

/-- The difference between 2 and the crossover imbalance (r − et)/(1 − r), multiplied by 1 − r, equals three times the difference between (2 + et)/3 and the delay ratio r. -/
theorem critical_imbalance_margin_below_two (et r : ℝ) (het : 0 < et) (hr : 0 < r) (hne : 1 - r ≠ 0) :
    (2 - (r - et) / (1 - r)) * (1 - r) = 3 * ((2 + et) / 3 - r) := by
  field_simp
  ring

/-- The derivative of the window bound with respect to the delay ratio r is −yy. -/
theorem window_bound_slope_in_delay_ratio (sg et yy r : ℝ) (hsg : 0 < sg) (het : 0 < et) (hyy : 0 < yy) (hr : 0 < r) :
    deriv (fun r ↦ (1 - r) * yy + et + sg) r = -yy := by
  have hder : HasDerivAt (fun r ↦ (1 - r) * yy + et + sg) _ r :=
    ((((hasDerivAt_id' _).const_sub 1).mul_const yy).add_const et).add_const sg
  rw [hder.deriv]
  ring

/-- The zero-skew period divided by the window bound equals 1/(1 − p), where p = (r·yy − et)/(yy + sg). -/
theorem window_limited_gain_reciprocal_form (sg et yy r : ℝ) (hsg : 0 < sg) (het : 0 < et) (hyy : 0 < yy) (hr : 0 < r)
    (hne : (1 - r) * yy + sg + et ≠ 0) (hne1 : 1 - (r * yy - et) / (yy + sg) ≠ 0) :
    (yy + sg) / ((1 - r) * yy + sg + et) = 1 / (1 - (r * yy - et) / (yy + sg)) := by
  field_simp
  ring

/-- At fixed dl and qq, the derivative of G − 1 = dl/(qq + sg) with respect to the setup time sg is −dl/qq² at sg = 0. -/
theorem excess_gain_slope_at_zero_setup_time (qq dl : ℝ) (hqq : 0 < qq) (hdl : 0 < dl) (hne : qq + 0 ≠ 0) :
    deriv (fun sg ↦ dl / (qq + sg)) 0 = (-dl) / qq ^ 2 := by
  have hder : HasDerivAt (fun sg ↦ dl / (qq + sg)) _ 0 :=
    (hasDerivAt_const _ dl).fun_div ((hasDerivAt_id' _).const_add qq) (by positivity)
  rw [hder.deriv]
  ring

/-- At the setup time sg = qq, the excess gain G − 1 equals dl/(2·qq), half its value dl/qq at zero setup time. -/
theorem excess_gain_halved_when_setup_time_equals_qq (qq dl : ℝ) (hqq : 0 < qq) (hdl : 0 < dl) :
    dl / (qq + qq) = dl / (2 * qq) := by
  ring

end UsefulClockSkewInARing
